import Mathlib

/-!
# Kirk current density and base widening in a punched-through collector

Electrons cross the collector layer of an n-p-n transistor (width Wl, permittivity ep, uniform ionised donor density Nd) at saturated velocity vs, with current density magnitude Jc; q is the elementary charge. The model is one-dimensional, without diffusion, generation or recombination. The layer is fully depleted at zero current, carries the total junction voltage Vj (reverse bias plus built-in), and is hole-free up to the Kirk current density JKs.

Gauss's law gives the base-edge field F0s = Vj/Wl − (Jc/vs − q·Nd)·Wl/(2·ep). This is the potential gradient dφ/dx = −Eₓ, with x running from base to subcollector. Above JKs, holes form a neutral, field-free region beside the base, of width Wl·(1 − √(2·ep·vs·Vj/(Wl²·dJ))), where dJ = Jc − q·vs·Nd is the excess over the current density that compensates the donors. The theorems take these field and width expressions as given.
-/

open Real

namespace KirkCurrentDensityAndBaseWidening

/-- At the Kirk current density JKs = q·vs·(Nd + 2·ep·Vj/(q·Wl²)), the expression for the base-edge field is zero. -/
theorem base_edge_field_vanishes_at_kirk_current (Wl Vj ep q Nd vs JKs : ℝ) (hWl : 0 < Wl) (hVj : 0 < Vj) (hep : 0 < ep) (hq : 0 < q)
    (hNd : 0 < Nd) (hvs : 0 < vs) (eJKs : JKs = q * vs * (Nd + 2 * ep * Vj / (q * Wl ^ 2))) :
    Vj / Wl - (JKs / vs - q * Nd) * Wl / (2 * ep) = 0 := by
  subst eJKs
  field_simp
  ring

/-- The base-edge field equals Wl/(2·ep·vs) times the difference JKs − Jc between the Kirk current density and the actual current density. -/
theorem base_edge_field_proportional_to_kirk_current_minus_current (Wl Vj ep q Nd vs Jc F0s JKs : ℝ) (hWl : 0 < Wl) (hVj : 0 < Vj) (hep : 0 < ep)
    (hq : 0 < q) (hNd : 0 < Nd) (hvs : 0 < vs) (hJc : 0 < Jc)
    (eF0s : F0s = Vj / Wl - (Jc / vs - q * Nd) * Wl / (2 * ep))
    (eJKs : JKs = q * vs * (Nd + 2 * ep * Vj / (q * Wl ^ 2))) :
    F0s = Wl * (JKs - Jc) / (2 * ep * vs) := by
  subst eJKs eF0s
  field_simp
  ring

/-- The derivative of the neutral region's width with respect to the excess current density dJ equals Wl³/(4·ep·vs·Vj) at dJ = 2·ep·vs·Vj/Wl², the excess at the Kirk current density. -/
theorem initial_slope_of_base_widening (Wl Vj ep vs : ℝ) (hWl : 0 < Wl) (hVj : 0 < Vj) (hep : 0 < ep) (hvs : 0 < vs) :
    deriv (fun dJ ↦ Wl * (1 - √(2 * ep * vs * Vj / (Wl ^ 2 * dJ)))) (2 * ep * vs * Vj / Wl ^ 2) = Wl ^ 3 / (4 * ep * vs * Vj) := by
  have hder : HasDerivAt (fun dJ ↦ Wl * (1 - √(2 * ep * vs * Vj / (Wl ^ 2 * dJ)))) _ (2 * ep * vs * Vj / Wl ^ 2) :=
    ((((hasDerivAt_const _ (2 * ep * vs * Vj)).fun_div ((hasDerivAt_id' _).const_mul (Wl ^ 2)) (by positivity)).sqrt (by positivity)).const_sub 1).const_mul Wl
  rw [hder.deriv]
  field_simp
  ring

end KirkCurrentDensityAndBaseWidening
